import Mathlib

/-!
# Topping model: density dependence of the work function and dipole moment of an adsorbed layer

Electropositive adatoms, such as Na on Al(111), are modelled as equal point dipoles of moment μ, normal to the surface, on a planar lattice with n sites per unit area. The other dipoles produce at each site the depolarising field E = −K n^(3/2) μ/(4πε₀), where the positive number K depends only on the lattice shape and ε₀ is the vacuum permittivity. Each dipole responds linearly, μ = μ₀ + 4πε₀ A E, where μ₀ is the moment and A the polarisability volume of an isolated adatom. Hence μ/μ₀ = 1/(1 + x), with the depolarisation parameter x = K A n^(3/2). The potential step across the layer changes the work function by Δφ = −e n μ/ε₀ = −(e μ₀/ε₀) · n/(1 + x), where e is the elementary charge. The theorems take these expressions as given and differentiate them, writing n^(3/2) as (√n)^3.
-/

open Real

namespace ToppingModelDensityDependenceOfThe

/-- For positive n, K and A, the work-function lowering divided by e μ₀/ε₀, namely n/(1 + x) with x = K A n^(3/2), has the derivative (1 − x/2)/(1 + x)² with respect to the density n. -/
theorem deriv_scaled_work_function_lowering (n K A : ℝ) (hn : 0 < n) (hK : 0 < K) (hA : 0 < A) :
    deriv (fun n ↦ n / (1 + K * A * (√n) ^ 3)) n = (1 - K * A * (√n) ^ 3 / 2) / (1 + K * A * (√n) ^ 3) ^ 2 := by
  have hder : HasDerivAt (fun n ↦ n / (1 + K * A * (√n) ^ 3)) _ n :=
    (hasDerivAt_id' _).fun_div (((((hasDerivAt_id' _).sqrt (by positivity)).fun_pow 3).const_mul (K * A)).const_add 1) (by positivity)
  rw [hder.deriv]
  grind

/-- For positive n, K and A, the density n times the derivative with respect to n of the relative dipole moment μ/μ₀ = 1/(1 + x) equals −(3/2) x/(1 + x)², where x = K A n^(3/2). -/
theorem density_mul_deriv_relative_moment (n K A : ℝ) (hn : 0 < n) (hK : 0 < K) (hA : 0 < A) :
    n * deriv (fun n ↦ 1 / (1 + K * A * (√n) ^ 3)) n = (-(3 / 2)) * K * A * (√n) ^ 3 / (1 + K * A * (√n) ^ 3) ^ 2 := by
  have hder : HasDerivAt (fun n ↦ 1 / (1 + K * A * (√n) ^ 3)) _ n :=
    (hasDerivAt_const _ 1).fun_div (((((hasDerivAt_id' _).sqrt (by positivity)).fun_pow 3).const_mul (K * A)).const_add 1) (by positivity)
  rw [hder.deriv]
  grind

end ToppingModelDensityDependenceOfThe
